import Mathlib

/-!
# Excess electrons in HfO₂ with oxygen vacancies, nitrogen and fluorine

A neutral HfO₂ film contains oxygen vacancies, N and F on oxygen sites, and interstitial F. All Hf sites are filled, no hydrogen remains in the film, and the ions are Hf⁴⁺, O²⁻, N³⁻ and F⁻. The excess electrons are those left over once all ion shells are closed. Their density is twice that of the vacancies, plus that of F on oxygen sites, minus those of N on oxygen sites and of interstitial F.

Before the atoms in question are added, vac is the density of oxygen vacancies in all charge states, nO that of N on oxygen sites, fO that of F on oxygen sites and fI that of interstitial F. The variable t is the density of added atoms, F or N as each comment says. Where N is added, the film has no fluorine. All densities are numbers per unit film volume.
-/

open Real

namespace ExcessElectronsInHfoWithOxygen

/-- When added F atoms fill oxygen vacancies, the derivative of the excess electron density with respect to the density of added F is −1. -/
theorem deriv_excess_electrons_fluorine_filling_vacancies (vac nO fO fI t : ℝ) (hvac : 0 < vac) (hnO : 0 < nO) (hfO : 0 < fO) (hfI : 0 < fI)
    (ht : 0 < t) :
    deriv (fun t ↦ 2 * (vac - t) + (fO + t) - nO - fI) t = -1 := by
  have hder : HasDerivAt (fun t ↦ 2 * (vac - t) + (fO + t) - nO - fI) _ t :=
    (((((hasDerivAt_id' _).const_sub vac).const_mul 2).fun_add ((hasDerivAt_id' _).const_add fO)).sub_const nO).sub_const fI
  rw [hder.deriv]
  ring

/-- When N replaces oxygen and one new vacancy forms for every two N atoms, the derivative of the excess electron density with respect to the density of added N is zero. -/
theorem deriv_excess_electrons_nitrogen_exchange (vac nO t : ℝ) (hvac : 0 < vac) (hnO : 0 < nO) (ht : 0 < t) :
    deriv (fun t ↦ 2 * (vac + t / 2) - (nO + t)) t = 0 := by
  have hder : HasDerivAt (fun t ↦ 2 * (vac + t / 2) - (nO + t)) _ t :=
    ((((hasDerivAt_id' _).div_const 2).const_add vac).const_mul 2).fun_sub ((hasDerivAt_id' _).const_add nO)
  rw [hder.deriv]
  ring

/-- When added N atoms fill oxygen vacancies, the derivative of the excess electron density with respect to the density of added N is −3. -/
theorem deriv_excess_electrons_nitrogen_filling_vacancies (vac nO t : ℝ) (hvac : 0 < vac) (hnO : 0 < nO) (ht : 0 < t) :
    deriv (fun t ↦ 2 * (vac - t) - (nO + t)) t = -3 := by
  have hder : HasDerivAt (fun t ↦ 2 * (vac - t) - (nO + t)) _ t :=
    (((hasDerivAt_id' _).const_sub vac).const_mul 2).fun_sub ((hasDerivAt_id' _).const_add nO)
  rw [hder.deriv]
  ring

end ExcessElectronsInHfoWithOxygen
